import Mathlib

/-!
# Stationary amplitude and MP2 energy for one active orbital pair

In frozen-core second-order Møller–Plesset (MP2) theory, the correlation energy is the stationary value of the Hylleraas functional of the double-excitation amplitudes. Consider a closed-shell σ model of N₂ with real canonical Hartree–Fock orbitals. The core orbitals and the high virtual orbitals are frozen, leaving one active occupied spatial orbital j and one active virtual spatial orbital a. After summing over spin, the functional is 2·x·Kx + 2·x²·Dx, and this form is taken as given. Here x is the trial amplitude for exciting both electrons from j to a, Kx is the exchange integral (ja|ja) in Mulliken notation, and Dx = ε_a − ε_j is the orbital energy of a minus that of j. Both Kx and Dx are assumed positive.
-/

open Real

namespace StationaryAmplitudeAndMpEnergyFor

/-- The derivative of the Hylleraas functional with respect to the amplitude vanishes at the MP2 amplitude x = −Kx/(2·Dx). -/
theorem hylleraas_functional_stationary_at_mp2_amplitude (Kx Dx : ℝ) (hKx : 0 < Kx) (hDx : 0 < Dx) :
    deriv (fun x ↦ 2 * x * Kx + 2 * x ^ 2 * Dx) ((-Kx) / (2 * Dx)) = 0 := by
  have hder : HasDerivAt (fun x ↦ 2 * x * Kx + 2 * x ^ 2 * Dx) _ ((-Kx) / (2 * Dx)) :=
    (((hasDerivAt_id' _).const_mul 2).mul_const Kx).fun_add ((((hasDerivAt_id' _).fun_pow 2).const_mul 2).mul_const Dx)
  rw [hder.deriv]
  grind

/-- At the amplitude x = −Kx/(2·Dx), the Hylleraas functional equals −Kx²/(2·Dx), the MP2 correlation energy of the active pair. -/
theorem hylleraas_functional_value_at_mp2_amplitude (Kx Dx : ℝ) (hKx : 0 < Kx) (hDx : 0 < Dx) :
    2 * ((-Kx) / (2 * Dx)) * Kx + 2 * ((-Kx) / (2 * Dx)) ^ 2 * Dx = (-Kx ^ 2) / (2 * Dx) := by
  field_simp
  ring

end StationaryAmplitudeAndMpEnergyFor
